import Mathlib

/-!
# Active oxidation of silicon: SiO build-up and site blocking

Oxygen etches silicon by 2 Si + O₂ → 2 SiO(g). The gas is collisionless and no SiO returns. Adsorbed SiO has activity x, equal to 1 at saturation with respect to SiO₂.

First, the adsorbate is ideal, and the O₂ reaction probability s and SiO evaporation coefficient a are constant. Without oxide, dx/du = r − x. Here r is the SiO production flux divided by the desorption flux at saturation, Jₛ, and u is time in units of nₛ/Jₛ, with nₛ the saturation areal density.

Second, adsorbate blocks a fraction θ of the sites: s = sclean·(1 − θ)² and a = aclean·(1 − θ), where sclean and aclean are the clean-surface values. With ths the saturation coverage, x = θ(1 − ths)/(ths·(1 − θ)). At fixed temperature, the steady oxygen pressure over an oxide-free surface is proportional to x·a/s.
-/

open Real

namespace ActiveOxidationOfSiliconSioBuild

/-- For positive reduced supply r and positive reduced time u, the activity x = r(1 − exp(−u)) satisfies the oxide-free rate equation dx/du = r − x. -/
theorem activity_transient_satisfies_oxide_free_rate_equation (u r : ℝ) (hu : 0 < u) (hr : 0 < r) :
    deriv (fun u ↦ r * (1 - exp (-u))) u = r - r * (1 - exp (-u)) := by
  have hder : HasDerivAt (fun u ↦ r * (1 - exp (-u))) _ u :=
    ((hasDerivAt_id' _).fun_neg.exp.const_sub 1).const_mul r
  rw [hder.deriv]
  ring

/-- With site blocking, x·a/s evaluated at the saturation coverage θ = ths equals aclean/(sclean·(1 − ths)), that is, 1/(1 − ths) times the clean-surface ratio aclean/sclean. -/
theorem site_blocking_ratio_at_saturation_coverage (ths aclean sclean : ℝ) (hths : 0 < ths) (haclean : 0 < aclean) (hsclean : 0 < sclean)
    (hne : sclean * (1 - ths) ^ 2 ≠ 0) (hne1 : ths * (1 - ths) ≠ 0)
    (hne2 : sclean * (1 - ths) ≠ 0) :
    ths * (1 - ths) / (ths * (1 - ths)) * aclean * (1 - ths) / (sclean * (1 - ths) ^ 2) = aclean / (sclean * (1 - ths)) := by
  field_simp

end ActiveOxidationOfSiliconSioBuild
